import Mathlib

/-!
# Sensitivity of a power-law mobility to two transistor current readings

An n-channel thin-film transistor with grounded source has overdrive U (gate voltage minus threshold voltage). At channel potential V the mobility is K(U − V)^g, with g > −2. The gradual-channel approximation, pure drift, contacts without voltage drop and, beyond pinch-off, an unchanged channel length are assumed.

y is the drain current at drain voltage U/2, and z is the saturation current. They give g = log(z/(z − y))/log 2 − 2, where log is the natural logarithm. n is U/V₀, with V₀ a fixed reference voltage, and μ₁ is the mobility at U − V = V₀. The function log(z·log(z/(z − y))/log 2) − g·log n is the logarithm of μ₁ up to a constant independent of both currents. U, the channel's width-to-length ratio and the gate capacitance per area are held fixed.
-/

open Real

namespace SensitivityOfAPowerLawMobility

/-- The current y times the derivative of the mobility exponent g with respect to y, at fixed saturation current z, equals r/((1 − r)·log 2), where r = y/z. -/
theorem exponent_sensitivity_to_half_overdrive_current (y z : ℝ) (hy : 0 < y) (hz : 0 < z) (hne : log 2 ≠ 0) (hne1 : z - y ≠ 0)
    (hne2 : (1 - y / z) * log 2 ≠ 0) :
    y * deriv (fun y ↦ log (z / (z - y)) / log 2 - 2) y = y / z / ((1 - y / z) * log 2) := by
  have hder : HasDerivAt (fun y ↦ log (z / (z - y)) / log 2 - 2) _ y :=
    ((((hasDerivAt_const _ z).fun_div ((hasDerivAt_id' _).const_sub z) hne1).log (by positivity)).div_const (log 2)).sub_const 2
  rw [hder.deriv]
  field_simp
  ring

/-- The saturation current z times the derivative of the mobility exponent g with respect to z, at fixed y, equals −r/((1 − r)·log 2), where r = y/z. -/
theorem exponent_sensitivity_to_saturation_current (y z : ℝ) (hy : 0 < y) (hz : 0 < z) (hne : log 2 ≠ 0) (hne1 : z - y ≠ 0)
    (hne2 : (1 - y / z) * log 2 ≠ 0) :
    z * deriv (fun z ↦ log (z / (z - y)) / log 2 - 2) z = (-(y / z)) / ((1 - y / z) * log 2) := by
  have hder : HasDerivAt (fun z ↦ log (z / (z - y)) / log 2 - 2) _ z :=
    ((((hasDerivAt_id' _).fun_div ((hasDerivAt_id' _).sub_const y) hne1).log (by positivity)).div_const (log 2)).sub_const 2
  rw [hder.deriv]
  field_simp
  ring

/-- The current y times the derivative of log μ₁ with respect to y, at fixed z, equals A·(1/(g + 2) − log n), where A = r/((1 − r)·log 2) and r = y/z. -/
theorem log_reference_mobility_sensitivity_to_half_overdrive_current (n y z : ℝ) (hn : 0 < n) (hy : 0 < y) (hz : 0 < z) (hne : log 2 ≠ 0) (hne1 : z - y ≠ 0)
    (hne2 : (1 - y / z) * log 2 ≠ 0) (hne3 : log (z / (z - y)) ≠ 0) :
    y * deriv (fun y ↦ log (z * log (z / (z - y)) / log 2) - (log (z / (z - y)) / log 2 - 2) * log n) y = y / z / ((1 - y / z) * log 2) * (log 2 / log (z / (z - y)) - log n) := by
  have hder : HasDerivAt (fun y ↦ log (z * log (z / (z - y)) / log 2) - (log (z / (z - y)) / log 2 - 2) * log n) _ y :=
    ((((((hasDerivAt_const _ z).fun_div ((hasDerivAt_id' _).const_sub z) hne1).log (by positivity)).const_mul z).div_const (log 2)).log (by positivity)).fun_sub ((((((hasDerivAt_const _ z).fun_div ((hasDerivAt_id' _).const_sub z) hne1).log (by positivity)).div_const (log 2)).sub_const 2).mul_const (log n))
  rw [hder.deriv]
  field_simp
  ring

/-- The saturation current z times the derivative of log μ₁ with respect to z, at fixed y, equals 1 − A·(1/(g + 2) − log n), where A = r/((1 − r)·log 2) and r = y/z. -/
theorem log_reference_mobility_sensitivity_to_saturation_current (n y z : ℝ) (hn : 0 < n) (hy : 0 < y) (hz : 0 < z) (hne : log 2 ≠ 0) (hne1 : z - y ≠ 0)
    (hne2 : (1 - y / z) * log 2 ≠ 0) (hne3 : log (z / (z - y)) ≠ 0) :
    z * deriv (fun z ↦ log (z * log (z / (z - y)) / log 2) - (log (z / (z - y)) / log 2 - 2) * log n) z = 1 - y / z / ((1 - y / z) * log 2) * (log 2 / log (z / (z - y)) - log n) := by
  have hder : HasDerivAt (fun z ↦ log (z * log (z / (z - y)) / log 2) - (log (z / (z - y)) / log 2 - 2) * log n) _ z :=
    ((((hasDerivAt_id' _).fun_mul (((hasDerivAt_id' _).fun_div ((hasDerivAt_id' _).sub_const y) hne1).log (by positivity))).div_const (log 2)).log (by positivity)).fun_sub ((((((hasDerivAt_id' _).fun_div ((hasDerivAt_id' _).sub_const y) hne1).log (by positivity)).div_const (log 2)).sub_const 2).mul_const (log n))
  rw [hder.deriv]
  field_simp
  ring

end SensitivityOfAPowerLawMobility
